import Mathlib

/-!
# Neutron backscattering from a perfect crystal: angle dependence and Doppler shift

A perfect crystal, with its surface parallel to the reflecting planes, totally reflects non-relativistic neutrons in a narrow energy band, the Darwin plateau. For a crystal at rest, the plateau centre lies at the energy E/sin²(th), where th is the glancing angle measured from the planes and E = ms·vs²/2 is the centre at normal incidence. Here ms is the neutron mass and vs the corresponding neutron speed in the crystal's rest frame.

In a Doppler drive at normal incidence, the crystal moves along its normal with constant velocity us, counted positive towards the incoming beam. At time ts its surface is displaced by us·ts. Reflection is elastic in the crystal's frame, so a neutron at the plateau centre has the laboratory velocity us − vs before reflection and vs + us afterwards, both counted in the same direction as us.
-/

open Real

namespace NeutronBackscatteringFromAPerfectCrystal

/-- The derivative of 1/sin²(th) with respect to the glancing angle th, multiplied by sin²(th), is −2 cot(th), for th > 0 with sin(th) ≠ 0. This is the logarithmic derivative of the plateau-centre energy E/sin²(th). -/
theorem plateau_centre_log_derivative_in_glancing_angle (th : ℝ) (hth : 0 < th) (hne : (sin th) ^ 2 ≠ 0) (hne1 : sin th ≠ 0) :
    deriv (fun th ↦ 1 / (sin th) ^ 2) th * (sin th) ^ 2 = (-2) * cos th / sin th := by
  have hder : HasDerivAt (fun th ↦ 1 / (sin th) ^ 2) _ th :=
    (hasDerivAt_const _ 1).fun_div ((hasDerivAt_id' _).sin.fun_pow 2) hne
  rw [hder.deriv]
  field_simp
  ring

/-- At the position us·ts of the moving surface, momentum times position minus kinetic energy times time (ħ times the plane-wave phase) has the same value for the reflected neutron, of velocity vs + us, as for the incident neutron, of velocity us − vs. -/
theorem incident_and_reflected_phases_agree_at_moving_surface (ms vs us ts : ℝ) (hms : 0 < ms) (hvs : 0 < vs) (hus : 0 < us) (hts : 0 < ts) :
    ms * (vs + us) * us * ts - ms * (vs + us) ^ 2 * ts / 2 = ms * (us - vs) * us * ts - ms * (us - vs) ^ 2 * ts / 2 := by
  ring

/-- The kinetic energy of a neutron reflected with speed vs + us exceeds E = ms·vs²/2, its value for a crystal at rest, by exactly 2E·us/vs + ms·us²/2. -/
theorem doppler_energy_shift_of_reflected_neutron (ms vs us : ℝ) (hms : 0 < ms) (hvs : 0 < vs) (hus : 0 < us) :
    ms * (vs + us) ^ 2 / 2 - ms * vs ^ 2 / 2 = 2 * (ms * vs ^ 2 / 2) * us / vs + ms * us ^ 2 / 2 := by
  field_simp
  ring

/-- The derivative of the reflected energy ms·(vs + us)²/2 with respect to the crystal velocity us, taken at us = 0, is 2E/vs, where E = ms·vs²/2. -/
theorem reflected_energy_derivative_in_crystal_velocity_at_rest (ms vs : ℝ) (hms : 0 < ms) (hvs : 0 < vs) :
    deriv (fun us ↦ ms * (vs + us) ^ 2 / 2) 0 = 2 * (ms * vs ^ 2 / 2) / vs := by
  have hder : HasDerivAt (fun us ↦ ms * (vs + us) ^ 2 / 2) _ 0 :=
    ((((hasDerivAt_id' _).const_add vs).fun_pow 2).const_mul ms).div_const 2
  rw [hder.deriv]
  field_simp
  ring

end NeutronBackscatteringFromAPerfectCrystal
